import Mathlib

/-!
# Backscatter ripple of a grating in electron-beam exposure

A grating of long parallel bars is written by an electron beam. Exposure is linear, the substrate is laterally uniform, and backscatter spreads the dose by a Gaussian. This multiplies the nth Fourier harmonic of the bar pattern by q^(n²), where q = exp(−π²·range²/pitch²) and the range is the Gaussian's 1/e radius.

In the exponent identity, n is the harmonic order.

In the slope theorem, s is the pitch, t the duty (bar width over pitch), k the harmonic order, and x, the differentiation variable, the position across the bars measured from a bar's centre. The pattern's kth cosine coefficient, before damping, is 2 sin(πkt)/(πk), and the drawn bar edge lies at x = ts/2.

In the logarithmic derivative, x is instead the pitch and s, the differentiation variable, is the backscatter range, so that q = exp(−π²s²/x²). All parameters are positive real numbers.
-/

open Real

namespace BackscatterRippleOfAGratingIn

/-- The damping exponent n² of the nth harmonic, minus the linear expression 4 + 5(n − 2), equals (n − 2)(n − 3). -/
theorem damping_exponent_minus_linear_term_factors (n : ℝ) (hn : 0 < n) :
    n ^ 2 - 4 - 5 * (n - 2) = (n - 2) * (n - 3) := by
  ring

/-- For a grating of pitch s and duty t, the undamped kth harmonic [2 sin(πkt)/(πk)] cos(2πkx/s) has slope −4 sin²(πkt)/s with respect to x at the drawn bar edge x = ts/2. -/
theorem slope_of_pattern_harmonic_at_bar_edge (s k t : ℝ) (hs : 0 < s) (hk : 0 < k) (ht : 0 < t) :
    deriv (fun x ↦ 2 * sin (π * k * t) / (π * k) * cos (2 * π * k * x / s)) (t * s / 2) = (-4) * (sin (π * k * t)) ^ 2 / s := by
  have hder : HasDerivAt (fun x ↦ 2 * sin (π * k * t) / (π * k) * cos (2 * π * k * x / s)) _ (t * s / 2) :=
    (((hasDerivAt_id' _).const_mul (2 * π * k)).div_const s).cos.const_mul (2 * sin (π * k * t) / (π * k))
  rw [hder.deriv]
  field_simp
  ring

/-- At fixed pitch x, the logarithmic derivative (s/q) dq/ds of the damping factor q = exp(−π²s²/x²) with respect to the backscatter range s equals −2π²s²/x². -/
theorem log_derivative_of_damping_factor_in_backscatter_range (x s : ℝ) (hx : 0 < x) (hs : 0 < s) :
    s * deriv (fun s ↦ exp ((-π ^ 2) * s ^ 2 / x ^ 2)) s / exp ((-π ^ 2) * s ^ 2 / x ^ 2) = (-2) * π ^ 2 * s ^ 2 / x ^ 2 := by
  have hder : HasDerivAt (fun s ↦ exp ((-π ^ 2) * s ^ 2 / x ^ 2)) _ s :=
    ((((hasDerivAt_id' _).fun_pow 2).const_mul (-π ^ 2)).div_const (x ^ 2)).exp
  rw [hder.deriv]
  field_simp
  ring

end BackscatterRippleOfAGratingIn
